import Mathlib

/-!
# Franck–Condon factor for a stiff or soft trap mode, and a classical two-spring energy

An oxide trap gives its electron to a channel. One harmonic mode of mass m has angular frequency ω_D with the electron on the trap and ω_A with it in the channel, and the two potential minima lie a distance d apart. The squared overlap of the two vibrational ground states is F = 2√(ω_D ω_A)/(ω_D + ω_A) · exp(−X), with X = m ω_D ω_A d²/(ħ(ω_D + ω_A)). In the theorems on F, gg = m ω_A d²/ħ is held fixed, and ep is the frequency ratio: ω_A/ω_D for a stiff trap mode, ω_D/ω_A for a soft one. The functions differentiated are F/(2√ep), continued to ep = 0. In the classical analogue, p1 and p2 are the force constants of two springs with energy ½ p1 x² + ½ p2 (x − d)² at position x.
-/

open Real

namespace FranckCondonFactorForAStiff

/-- For a stiff trap mode, the derivative of F/(2√ep) with respect to ep = ω_A/ω_D at ep = 0 is (gg − 1) exp(−gg). -/
theorem deriv_scaled_franck_condon_stiff_trap_mode (gg : ℝ) (hgg : 0 < gg) :
    deriv (fun ep ↦ exp ((-gg) / (1 + ep)) / (1 + ep)) 0 = (gg - 1) * exp (-gg) := by
  have hder : HasDerivAt (fun ep ↦ exp ((-gg) / (1 + ep)) / (1 + ep)) _ 0 :=
    ((hasDerivAt_const _ (-gg)).fun_div ((hasDerivAt_id' _).const_add 1) (by positivity)).exp.fun_div ((hasDerivAt_id' _).const_add 1) (by positivity)
  rw [hder.deriv]
  ring

/-- For a soft trap mode, the derivative of F/(2√ep) with respect to ep = ω_D/ω_A at ep = 0 is −(1 + gg). -/
theorem deriv_scaled_franck_condon_soft_trap_mode (gg : ℝ) (hgg : 0 < gg) :
    deriv (fun ep ↦ exp ((-gg) * ep / (1 + ep)) / (1 + ep)) 0 = -(1 + gg) := by
  have hder : HasDerivAt (fun ep ↦ exp ((-gg) * ep / (1 + ep)) / (1 + ep)) _ 0 :=
    (((hasDerivAt_id' _).const_mul (-gg)).fun_div ((hasDerivAt_id' _).const_add 1) (by positivity)).exp.fun_div ((hasDerivAt_id' _).const_add 1) (by positivity)
  rw [hder.deriv]
  simp
  ring

/-- At x = p2 d/(p1 + p2), where the two spring forces balance, the total spring energy in units of d²/2 is p1 p2/(p1 + p2). -/
theorem two_spring_energy_at_balance_point (p1 p2 : ℝ) (hp1 : 0 < p1) (hp2 : 0 < p2) :
    p1 * (p2 / (p1 + p2)) ^ 2 + p2 * (p1 / (p1 + p2)) ^ 2 = p1 * p2 / (p1 + p2) := by
  field_simp
  ring

end FranckCondonFactorForAStiff
